import Mathlib

/-!
# Pressurised-tracer leak test: filling, emptying and the leak dependence of the reading

A rigid package, initially free of tracer, is soaked for a time t₁ in ideal tracer gas at constant pressure, then waits a time t₂ in tracer-free surroundings before its outflow is read. Temperature is constant, and tracer passes only through a leak, in free-molecular flow. The uniform tracer pressure in the cavity then changes at the rate x·(outside − inside tracer pressure), where x is the leak's conductance divided by the cavity volume.

For the soak, P is the outside tracer pressure and t the time since soaking began. For the wait, P is the cavity's tracer pressure at the end of the soak and t the time since then. The time from mid-soak to the reading is tt = t₂ + t₁/2. The reading is proportional to x²·exp(−x·tt)·(sinh y)/y, with y = x·t₁/2. Throughout, x, t, P and tt are positive.
-/

open Real

namespace PressurisedTracerLeakTestFillingEmptying

/-- During the soak, the cavity pressure p = P·(1 − exp(−x·t)) satisfies the filling equation dp/dt = x·(P − p). -/
theorem soak_pressure_satisfies_filling_equation (x t P : ℝ) (hx : 0 < x) (ht : 0 < t) (hP : 0 < P) :
    deriv (fun t ↦ P * (1 - exp ((-x) * t))) t = x * (P - P * (1 - exp ((-x) * t))) := by
  have hder : HasDerivAt (fun t ↦ P * (1 - exp ((-x) * t))) _ t :=
    (((hasDerivAt_id' _).const_mul (-x)).exp.const_sub 1).const_mul P
  rw [hder.deriv]
  ring

/-- During the wait, the cavity pressure p = P·exp(−x·t) satisfies the emptying equation dp/dt = −x·p. -/
theorem wait_pressure_satisfies_emptying_equation (x t P : ℝ) (hx : 0 < x) (ht : 0 < t) (hP : 0 < P) :
    deriv (fun t ↦ P * exp ((-x) * t)) t = (-x) * P * exp ((-x) * t) := by
  have hder : HasDerivAt (fun t ↦ P * exp ((-x) * t)) _ t :=
    ((hasDerivAt_id' _).const_mul (-x)).exp.const_mul P
  rw [hder.deriv]
  ring

/-- The factor x²·exp(−x·tt) of the reading has the derivative x·(2 − x·tt)·exp(−x·tt) with respect to the rate constant x. -/
theorem deriv_reading_factor_wrt_rate_constant (x tt : ℝ) (hx : 0 < x) (htt : 0 < tt) :
    deriv (fun x ↦ x ^ 2 * exp ((-x) * tt)) x = x * (2 - x * tt) * exp ((-x) * tt) := by
  have hder : HasDerivAt (fun x ↦ x ^ 2 * exp ((-x) * tt)) _ x :=
    ((hasDerivAt_id' _).fun_pow 2).fun_mul ((hasDerivAt_id' _).fun_neg.mul_const tt).exp
  rw [hder.deriv]
  ring

/-- At the rate constant x = 2/tt, the factor x²·exp(−x·tt) of the reading equals 4·exp(−2)/tt². -/
theorem reading_factor_value_at_two_div_tt (tt : ℝ) (htt : 0 < tt) :
    (2 / tt) ^ 2 * exp ((-(2 / tt)) * tt) = 4 * exp (-2) / tt ^ 2 := by
  field_simp
  ring

end PressurisedTracerLeakTestFillingEmptying
